import Mathlib

/-!
# Voltage of a charge-imbalanced multichannel drift region

A stack of electron and hole channels blocks a voltage along its drift region, of length L. The stack has depth ht and uniform absolute permittivity ep, and no electric flux leaves through its top or bottom. Its net fixed charge per unit area, summed over the depth, is uniform and has magnitude q > 0. In the depleted part, the depth-averaged lateral field therefore falls linearly, with slope magnitude q/(ep·ht), from its peak Fm at one end of the region. If it reaches zero inside the region, mobile carriers hold it at zero from there on. The voltage is the integral of this field over the length. Breakdown occurs when Fm reaches the critical field Ec, a constant independent of q, ht and L.
-/

open Real

namespace VoltageOfAChargeImbalancedMultichannel

/-- For a partly depleted drift region with voltage ep·ht·Fm²/(2q), the derivative of the voltage with respect to the peak field Fm is the depletion length ep·ht·Fm/q. -/
theorem deriv_voltage_peak_field_eq_depletion_length (q ep ht Fm : ℝ) (hq : 0 < q) (hep : 0 < ep) (hht : 0 < ht) (hFm : 0 < Fm) :
    deriv (fun Fm ↦ ep * ht * Fm ^ 2 / (2 * q)) Fm = ep * ht * Fm / q := by
  have hder : HasDerivAt (fun Fm ↦ ep * ht * Fm ^ 2 / (2 * q)) _ Fm :=
    (((hasDerivAt_id' _).fun_pow 2).const_mul (ep * ht)).div_const (2 * q)
  rw [hder.deriv]
  ring

/-- For a fully depleted drift region with breakdown voltage Ec·L − q·L²/(2·ep·ht), the derivative of this voltage with respect to the length L is Ec − q·L/(ep·ht), the field at the low-field end at breakdown. -/
theorem deriv_breakdown_voltage_length_eq_low_end_field (L Ec q ep ht : ℝ) (hL : 0 < L) (hEc : 0 < Ec) (hq : 0 < q) (hep : 0 < ep) (hht : 0 < ht) :
    deriv (fun L ↦ Ec * L - q * L ^ 2 / (2 * ep * ht)) L = Ec - q * L / (ep * ht) := by
  have hder : HasDerivAt (fun L ↦ Ec * L - q * L ^ 2 / (2 * ep * ht)) _ L :=
    ((hasDerivAt_id' _).const_mul Ec).fun_sub ((((hasDerivAt_id' _).fun_pow 2).const_mul q).div_const (2 * ep * ht))
  rw [hder.deriv]
  ring

end VoltageOfAChargeImbalancedMultichannel
